import Mathlib

/-!
# Mean level spacing of a metal grain and the Wigner surmise

A small metal grain is modelled as independent free electrons of mass ms in a volume Vol, with two electrons per level. The smoothed number of levels below the energy En is Lc = Vol/(6π²)·(2·ms·En/hb²)^(3/2), where hb is the reduced Planck constant. Filling these levels takes 2·Lc electrons.

The fluctuations of the spacing are modelled by a random real symmetric 2×2 matrix with diagonal entries p + u and p − u and off-diagonal entry v. Here u and v are independent Gaussian variables with zero mean and standard deviation sg. Half the distance between the eigenvalues, r = √(u² + v²), has the probability density (r/sg²)·exp(−r²/(2·sg²)) and the mean sg·√(π/2). The symbol s is the eigenvalue spacing divided by its mean, and Ps = (π/2)·s·exp(−π·s²/4) is the Wigner surmise.
-/

open Real

namespace MeanLevelSpacingOfAMetal

/-- The mean level spacing at the energy En, taken as the reciprocal of the derivative of the level count with respect to energy, equals 4·En divided by three times the number of electrons that fill the levels below En. -/
theorem mean_level_spacing_eq_four_energy_div_three_electron_number (En Vol ms hb Lc : ℝ) (hEn : 0 < En) (hVol : 0 < Vol) (hms : 0 < ms) (hhb : 0 < hb)
    (hne : deriv (fun En ↦ Vol / (6 * π ^ 2) * (√(2 * ms * En / hb ^ 2)) ^ 3) En ≠ 0)
    (eLc : Lc = Vol / (6 * π ^ 2) * (√(2 * ms * En / hb ^ 2)) ^ 3) :
    1 / deriv (fun En ↦ Vol / (6 * π ^ 2) * (√(2 * ms * En / hb ^ 2)) ^ 3) En = 4 * En / (3 * (2 * Lc)) := by
  subst eLc
  have hder : HasDerivAt (fun En ↦ Vol / (6 * π ^ 2) * (√(2 * ms * En / hb ^ 2)) ^ 3) _ En :=
    (((((hasDerivAt_id' _).const_mul (2 * ms)).div_const (hb ^ 2)).sqrt (by positivity)).fun_pow 3).const_mul (Vol / (6 * π ^ 2))
  rw [hder.deriv]
  grind

/-- The probability density of half the eigenvalue spacing, rescaled to the spacing in units of its mean, is the Wigner surmise. -/
theorem half_spacing_density_rescaled_by_mean_eq_wigner_surmise (sg s Ps : ℝ) (hsg : 0 < sg) (hs : 0 < s) (ePs : Ps = π / 2 * s * exp ((-π) * s ^ 2 / 4)) :
    s * sg * √(π / 2) / sg ^ 2 * exp ((-(s * sg * √(π / 2)) ^ 2) / (2 * sg ^ 2)) * sg * √(π / 2) = Ps := by
  subst ePs
  field_simp
  rw [Real.sq_sqrt (by positivity)]
  ring

end MeanLevelSpacingOfAMetal
